import Mathlib

/-!
# Band Jahn–Teller model: logarithmic density of states and zero-temperature energy slope

Two bands of independent electrons have the saddle dispersion ε = Wxy, with scaled wave-vector components x, y uniform on [−1, 1]. With two electrons per cell, the Fermi level lies at ε = 0. A static, classical, dimensionless distortion u, with elastic energy c₀u²/2 per cell, raises one band by δ = gu and lowers the other equally.

The variable s is the scaled energy E/W. For 0 < s ≤ 1, each band has s + s ln(1/s) states per cell between 0 and E, counting both spins. The variable w is the half-bandwidth W, d is the shift δ, and l is the coupling λ = 2g²N₀/c₀, with N₀ = 1/W. At zero temperature and for d ≤ w, the distortion changes the energy per cell by N₀d²[1/l − 3/2 − ln(w/d)]. Both expressions are taken as given; log is the natural logarithm.
-/

open Real

namespace BandJahnTellerModelLogarithmicDensity

/-- For s > 0, the derivative of the state-count expression s + s ln(1/s) with respect to the scaled energy s is ln(1/s). For s ≤ 1 this is the density of states per band in units of N₀. -/
theorem deriv_saddle_state_count_eq_log (s : ℝ) (hs : 0 < s) :
    deriv (fun s ↦ s + s * log (1 / s)) s = log (1 / s) := by
  have hder : HasDerivAt (fun s ↦ s + s * log (1 / s)) _ s :=
    (hasDerivAt_id' _).fun_add ((hasDerivAt_id' _).fun_mul (((hasDerivAt_const _ 1).fun_div (hasDerivAt_id' _) (by positivity)).log (by positivity)))
  rw [hder.deriv]
  field_simp
  ring

/-- For positive w, d and l, the derivative of d²[1/l − 3/2 − ln(w/d)] with respect to the band shift d is 2d[1/l − ln(w/d) − 1]. For d ≤ w this is the slope in d of the zero-temperature distortion energy divided by N₀. -/
theorem deriv_zero_temperature_distortion_energy_wrt_shift (w d l : ℝ) (hw : 0 < w) (hd : 0 < d) (hl : 0 < l) :
    deriv (fun d ↦ d ^ 2 * (1 / l - 3 / 2 - log (w / d))) d = 2 * d * (1 / l - log (w / d) - 1) := by
  have hder : HasDerivAt (fun d ↦ d ^ 2 * (1 / l - 3 / 2 - log (w / d))) _ d :=
    ((hasDerivAt_id' _).fun_pow 2).fun_mul ((((hasDerivAt_const _ w).fun_div (hasDerivAt_id' _) (by positivity)).log (by positivity)).const_sub (1 / l - 3 / 2))
  rw [hder.deriv]
  field_simp
  ring

end BandJahnTellerModelLogarithmicDensity
